import Mathlib

/-!
# Orientation averages and dipole angle in electroabsorption

Immobilised molecules, uniformly distributed over all orientations, absorb linearly polarised light in a static electric field. The unit vectors e and n point along the light polarisation and the field, and chi is the angle between them; q = 3 cos²(chi) − 1. The orientation average ⟨eᵢeⱼnₖnₗ⟩ has the form ca δᵢⱼδₖₗ + cb (δᵢₖδⱼₗ + δᵢₗδⱼₖ), which defines the coefficients ca and cb.

The excited and ground states differ in dipole moment by a non-zero vector, and zet is the angle between this vector and the transition moment. To second order in the field, the change of absorbance contains a term proportional to ν·d²(A/ν)/dν², where ν is the wavenumber and A the zero-field absorbance. R1 is the coefficient of this term at chi = 0 divided by that at chi = π/2, at the same field strength.
-/

open Real

namespace OrientationAveragesAndDipoleAngleIn

/-- The coefficients ca = (5 − q)/45 and cb = q/30 satisfy 9 ca + 6 cb = 1, the condition from contracting the orientation average with δᵢⱼδₖₗ. -/
theorem orientation_average_coefficients_satisfy_normalisation (chi q ca cb : ℝ) (hchi : 0 < chi) (eq : q = 3 * (cos chi) ^ 2 - 1)
    (eca : ca = (5 - q) / 45) (ecb : cb = q / 30) :
    9 * ca + 6 * cb = 1 := by
  subst ecb eca eq
  ring

/-- The same coefficients satisfy 3 ca + 12 cb = cos²(chi), the condition from contracting the orientation average with δᵢₖδⱼₗ. -/
theorem orientation_average_coefficients_satisfy_polarisation_angle_condition (chi q ca cb : ℝ) (hchi : 0 < chi) (eq : q = 3 * (cos chi) ^ 2 - 1)
    (eca : ca = (5 - q) / 45) (ecb : cb = q / 30) :
    3 * ca + 12 * cb = (cos chi) ^ 2 := by
  subst ecb eca eq
  ring

/-- If R1 = (3 + 6 cos²(zet))/(6 − 3 cos²(zet)), then the squared cosine of the angle between the transition moment and the dipole difference is (2 R1 − 1)/(R1 + 2). -/
theorem cos_sq_dipole_angle_from_polarisation_ratio (zet R1 : ℝ) (hzet : 0 < zet) (hne : 6 - 3 * (cos zet) ^ 2 ≠ 0) (hne1 : R1 + 2 ≠ 0)
    (eR1 : R1 = (3 + 6 * (cos zet) ^ 2) / (6 - 3 * (cos zet) ^ 2)) :
    (2 * R1 - 1) / (R1 + 2) = (cos zet) ^ 2 := by
  subst eR1
  field_simp
  ring

end OrientationAveragesAndDipoleAngleIn
